import Mathlib

/-!
# Slow manifold and scaling of a tunnel-diode oscillator

A constant bias source, an inductance lL and a tunnel diode are in series, with a capacitance cC across the diode and no series resistance. The model diode carries the current iM − iS·(x³/3 − x) at voltage v, where x = (vM − v)/vS. Here vM is the voltage midway between current peak and valley, iM the current there, vS half the peak-to-valley voltage distance, and iS a current scale. The inductor current is iM − iS·y. Time is in units of lL·iS/vS, and ε = cC·vS²/(lL·iS²) is small.

The speed dx/dt on the slow manifold, as a function of x, is expanded as u0 + ε·u1 + …, and the bias parameter a = (vM − bias voltage)/vS as 1 − ε/8 + …. The magnitudes of an orbit's speed and of the truncated series at the same x are p and q; both speeds are negative.
-/

open Real

namespace SlowManifoldAndScalingOfA

/-- The derivative of the diode current with respect to voltage is zero at the peak voltage vM − vS. -/
theorem diode_slope_zero_at_peak_voltage (vS iS vM iM : ℝ) (hvS : 0 < vS) (hiS : 0 < iS) (hvM : 0 < vM) (hiM : 0 < iM) :
    deriv (fun v ↦ iM - iS * (((vM - v) / vS) ^ 3 / 3 - (vM - v) / vS)) (vM - vS) = 0 := by
  have hder : HasDerivAt (fun v ↦ iM - iS * (((vM - v) / vS) ^ 3 / 3 - (vM - v) / vS)) _ (vM - vS) :=
    (((((((hasDerivAt_id' _).const_sub vM).div_const vS).fun_pow 3).div_const 3).fun_sub (((hasDerivAt_id' _).const_sub vM).div_const vS)).const_mul iS).const_sub iM
  rw [hder.deriv]
  grind

/-- The diode current at vM − vS exceeds that at vM + vS by 4·iS/3. -/
theorem peak_to_valley_current_difference (vS iS vM iM : ℝ) (hvS : 0 < vS) (hiS : 0 < iS) (hvM : 0 < vM) (hiM : 0 < iM) :
    iM - iS * (((vM - (vM - vS)) / vS) ^ 3 / 3 - (vM - (vM - vS)) / vS) - (iM - iS * (((vM - (vM + vS)) / vS) ^ 3 / 3 - (vM - (vM + vS)) / vS)) = 4 * iS / 3 := by
  field_simp
  ring

/-- In scaled variables, the rate of change of x given by the capacitor's current balance equals (y + x − x³/3)/ε. -/
theorem scaled_capacitor_equation (x y vS iS vM iM cC lL : ℝ) (hx : 0 < x) (hy : 0 < y) (hvS : 0 < vS) (hiS : 0 < iS)
    (hvM : 0 < vM) (hiM : 0 < iM) (hcC : 0 < cC) (hlL : 0 < lL) :
    lL * iS / vS * ((-(iM - iS * y - (iM - iS * (((vM - (vM - vS * x)) / vS) ^ 3 / 3 - (vM - (vM - vS * x)) / vS)))) / (cC * vS)) = (y + x - x ^ 3 / 3) * lL * iS ^ 2 / (cC * vS ^ 2) := by
  field_simp
  ring

/-- The height of the curve y = x³/3 − x above its value −2/3 at the fold x = 1 equals (x − 1)²(x + 2)/3. -/
theorem height_above_fold_factored (x : ℝ) (hx : 0 < x) :
    x ^ 3 / 3 - x + 2 / 3 = (x - 1) ^ 2 * (x + 2) / 3 := by
  ring

/-- The speed u0 = −1/(1 + x) satisfies the zeroth-order slow-manifold equation with a = 1. -/
theorem slow_speed_order_zero (x u0 : ℝ) (hx : 0 < x) (eu0 : u0 = (-1) / (1 + x)) :
    (1 - x ^ 2) * u0 = x - 1 := by
  subst eu0
  field_simp
  ring

/-- The given coefficient u1 satisfies the first-order slow-manifold equation when the coefficient of ε in a is −1/8. -/
theorem slow_speed_order_one (x u0 u1 : ℝ) (hx : 0 < x) (eu0 : u0 = (-1) / (1 + x))
    (eu1 : u1 = (-((1 + x) ^ 2 + 2 * (1 + x) + 4)) / (8 * (1 + x) ^ 4)) :
    (1 - x ^ 2) * u1 = u0 * deriv (fun x ↦ (-1) / (1 + x)) x + 1 / 8 := by
  subst eu1 eu0
  have hder : HasDerivAt (fun x ↦ (-1) / (1 + x)) _ x :=
    (hasDerivAt_const _ (-1)).fun_div ((hasDerivAt_id' _).const_add 1) (by positivity)
  rw [hder.deriv]
  field_simp
  ring

/-- The term (1 − x²)(q − p), which contains the difference of the two speeds, equals (x² − 1)·2/(p + q) times half the difference of their squares, (p² − q²)/2. -/
theorem speed_difference_to_squared_speed_difference (x p q : ℝ) (hx : 0 < x) (hp : 0 < p) (hq : 0 < q) :
    (1 - x ^ 2) * (q - p) = (x ^ 2 - 1) * (2 / (p + q)) * (p ^ 2 - q ^ 2) / 2 := by
  field_simp
  ring

end SlowManifoldAndScalingOfA
